import Mathlib

/-!
# Mean wire length in a gate array obeying Rent's rule: algebraic steps

N = 4^L gates occupy a square grid of unit pitch and side n = √N, recursively quartered into blocks. Lengths are Manhattan distances. A level-k wire joins two sibling blocks (quarters of one block) of side lam = 2^k, all such gate pairs being equally likely. Its mean length is 4·lam/3−1/(3·lam) for edge-sharing siblings and 2·lam for diagonal ones.

Rent's rule makes a block's mean terminal count proportional to (gate count)^p, with 0<p<1. The mean number of level-k wires is then proportional to y^k, where y = 4^(p−1). The mean internal wire length is R = [14·G(2y)−2·G(y/2)]/[9·G(y)], where G(x) = 1+x+…+x^(L−1). For p<1/2, R tends to −C−E as N grows, where C = (14/9)(1−y)/(2y−1) and E = (4/9)(1−y)/(2−y). In an unstructured placement, all pairs of distinct gates are equally likely, and 4 replaces y in R.
-/

open Real

namespace MeanWireLengthInAGate

/-- For blocks of side lam, averaging with equal weights over four edge-sharing sibling pairs, of mean wire length 4·lam/3 − 1/(3·lam), and two diagonal pairs, of mean wire length 2·lam, gives 14·lam/9 − 2/(9·lam). -/
theorem mean_length_over_six_sibling_pairs (lam : ℝ) (hlam : 0 < lam) :
    (4 * (4 * lam / 3 - 1 / (3 * lam)) + 2 * 2 * lam) / 6 = 14 * lam / 9 - 2 / (9 * lam) := by
  ring

/-- The expression −C − E, which is the saturation value of the mean wire length for p < 1/2, equals (2/3)(1 − y)(4 − y)/[(1 − 2y)(2 − y)]. -/
theorem saturation_length_as_single_fraction (y : ℝ) (hy : 0 < y) (hne : 2 * y - 1 ≠ 0) (hne1 : 2 - y ≠ 0)
    (hne2 : (1 - 2 * y) * (2 - y) ≠ 0) :
    (-(14 / 9)) * (1 - y) / (2 * y - 1) - 4 / 9 * (1 - y) / (2 - y) = 2 / 3 * (1 - y) * (4 - y) / ((1 - 2 * y) * (2 - y)) := by
  grind

/-- With the geometric sums written as G(8) = (n³ − 1)/7, G(2) = n − 1 and G(4) = (n² − 1)/3, the mean-length expression [14·G(8) − 2·G(2)]/[9·G(4)] for an unstructured placement equals 2n/3, two thirds of the side of the array. -/
theorem unstructured_mean_length_is_two_thirds_of_side (n : ℝ) (hn : 0 < n) (hne : 9 * (n ^ 2 - 1) / 3 ≠ 0) :
    (14 * (n ^ 3 - 1) / 7 - 2 * (n - 1)) / (9 * (n ^ 2 - 1) / 3) = 2 * n / 3 := by
  grind

end MeanWireLengthInAGate
